import Mathlib

/-!
# First-order changes of vacant fraction and site numbers in a clamped gold film

A gold film with (111) layers parallel to a wafer is annealed. No atom enters or leaves, and the lattice strain is uniform and isotropic in the plane. With area A, thickness h and volume per site Ω, the film has Nₛ = Ah/Ω sites, the product of sites per layer and number of layers. With N atoms, its vacant fraction, pores included, is 1 − N/Nₛ.

The initial vacant fraction is xx. Measured from the as-plated state, u is the relative thickness change Δh/h₀, q the lattice strain normal to the film, p the lattice strain in its plane, and w the wafer's linear thermal strain, which the film follows. The area is fixed except where w appears. The parameter s scales all these strains together, so derivatives with respect to s at s = 0 give first-order changes.
-/

open Real

namespace FirstOrderChangesOfVacantFraction

/-- At fixed film area, the first-order change of the vacant fraction is (1 − xx)(u − (q + 2p)). -/
theorem vacant_fraction_first_order_change_at_fixed_area (u p q xx : ℝ) (hxx : 0 < xx) (hne : 1 + 0 * u ≠ 0) :
    deriv (fun s ↦ 1 - (1 - xx) * (1 + s * q) * (1 + s * p) ^ 2 / (1 + s * u)) 0 = (1 - xx) * (u - (q + 2 * p)) := by
  have hder : HasDerivAt (fun s ↦ 1 - (1 - xx) * (1 + s * q) * (1 + s * p) ^ 2 / (1 + s * u)) _ 0 :=
    ((((((hasDerivAt_id' _).mul_const q).const_add 1).const_mul (1 - xx)).fun_mul ((((hasDerivAt_id' _).mul_const p).const_add 1).fun_pow 2)).fun_div (((hasDerivAt_id' _).mul_const u).const_add 1) (by positivity)).const_sub 1
  rw [hder.deriv]
  ring

/-- At fixed film area, the first-order relative change of the number of sites is u − (q + 2p), the thickness strain less the volume strain of the lattice. -/
theorem site_number_first_order_relative_change (u p q : ℝ) (hne : (1 + 0 * q) * (1 + 0 * p) ^ 2 ≠ 0) :
    deriv (fun s ↦ (1 + s * u) / ((1 + s * q) * (1 + s * p) ^ 2)) 0 = u - (q + 2 * p) := by
  have hder : HasDerivAt (fun s ↦ (1 + s * u) / ((1 + s * q) * (1 + s * p) ^ 2)) _ 0 :=
    (((hasDerivAt_id' _).mul_const u).const_add 1).fun_div ((((hasDerivAt_id' _).mul_const q).const_add 1).fun_mul ((((hasDerivAt_id' _).mul_const p).const_add 1).fun_pow 2)) (by positivity)
  rw [hder.deriv]
  ring

/-- At fixed film area, the first-order relative change of the number of sites per layer is −2p. -/
theorem sites_per_layer_first_order_relative_change (p : ℝ) (hne : (1 + 0 * p) ^ 2 ≠ 0) :
    deriv (fun s ↦ 1 / (1 + s * p) ^ 2) 0 = (-2) * p := by
  have hder : HasDerivAt (fun s ↦ 1 / (1 + s * p) ^ 2) _ 0 :=
    (hasDerivAt_const _ 1).fun_div ((((hasDerivAt_id' _).mul_const p).const_add 1).fun_pow 2) (by positivity)
  rw [hder.deriv]
  ring

/-- The first-order relative change of the number of layers is u − q, the thickness strain less the lattice strain normal to the film. -/
theorem layer_number_first_order_relative_change (u q : ℝ) (hne : 1 + 0 * q ≠ 0) :
    deriv (fun s ↦ (1 + s * u) / (1 + s * q)) 0 = u - q := by
  have hder : HasDerivAt (fun s ↦ (1 + s * u) / (1 + s * q)) _ 0 :=
    (((hasDerivAt_id' _).mul_const u).const_add 1).fun_div (((hasDerivAt_id' _).mul_const q).const_add 1) (by positivity)
  rw [hder.deriv]
  ring

/-- When the film area follows a wafer with linear strain w, the first-order change of the vacant fraction is (1 − xx)(u + 2w − (q + 2p)). -/
theorem vacant_fraction_first_order_change_with_wafer_expansion (u p q w xx : ℝ) (hxx : 0 < xx) (hne : (1 + 0 * u) * (1 + 0 * w) ^ 2 ≠ 0) :
    deriv (fun s ↦ 1 - (1 - xx) * (1 + s * q) * (1 + s * p) ^ 2 / ((1 + s * u) * (1 + s * w) ^ 2)) 0 = (1 - xx) * (u + 2 * w - (q + 2 * p)) := by
  have hder : HasDerivAt (fun s ↦ 1 - (1 - xx) * (1 + s * q) * (1 + s * p) ^ 2 / ((1 + s * u) * (1 + s * w) ^ 2)) _ 0 :=
    ((((((hasDerivAt_id' _).mul_const q).const_add 1).const_mul (1 - xx)).fun_mul ((((hasDerivAt_id' _).mul_const p).const_add 1).fun_pow 2)).fun_div ((((hasDerivAt_id' _).mul_const u).const_add 1).fun_mul ((((hasDerivAt_id' _).mul_const w).const_add 1).fun_pow 2)) (by positivity)).const_sub 1
  rw [hder.deriv]
  ring

end FirstOrderChangesOfVacantFraction
